import Mathlib

/-!
# Electrocapillary relations for a liquid In–Ga electrode

An ideally polarisable liquid In–Ga electrode touches a 1:1 salt solution at constant temperature T, pressure and alloy composition. s is the alloy's charge per area, Fa the Faraday constant; gM and gS are the surface excesses of cation and solvent, cc and cS the bulk concentrations of salt and solvent. tM, tA and tE are the changes in electrochemical potential of cation, anion and electron; shift is the displacement of the dividing plane towards the alloy.

The diffuse-layer model has Boltzmann-distributed point ions in an ideal dilute solution. L = ln(cc/c₀), with c₀ a reference concentration and λ₀ its Debye length. v is Fa/(RT) times the electrode potential against an anion-reversible reference electrode, measured from zero charge at c₀. v − L is the diffuse-layer potential drop times Fa/(RT). Tension is in units of RTc₀λ₀.
-/

open Real

namespace ElectrocapillaryRelationsForALiquidIn

/-- With electroneutrality and the Gibbs–Duhem relation inserted, the sum of surface excesses times changes in (electro)chemical potential equals a charge term plus a salt term. The coefficient of the salt term is the cation excess relative to the solvent. -/
theorem adsorption_sum_eq_charge_term_add_salt_term (s gM gS cc cS Fa tM tA tE : ℝ) (hs : 0 < s) (hgM : 0 < gM) (hgS : 0 < gS) (hcc : 0 < cc)
    (hcS : 0 < cS) (hFa : 0 < Fa) (htM : 0 < tM) (htA : 0 < tA) (htE : 0 < tE) :
    (-s) / Fa * tE + gM * tM + (gM + s / Fa) * tA + gS * ((-(cc / cS)) * (tM + tA)) = s * (tA - tE) / Fa + (gM - cc / cS * gS) * (tM + tA) := by
  ring

/-- The cation excess relative to the solvent is unchanged when the dividing plane is displaced towards the alloy. -/
theorem relative_cation_excess_invariant_under_plane_shift (gM gS cc cS shift : ℝ) (hgM : 0 < gM) (hgS : 0 < gS) (hcc : 0 < cc) (hcS : 0 < cS)
    (hshift : 0 < shift) :
    gM - cc * shift - cc / cS * (gS - cS * shift) = gM - cc / cS * gS := by
  field_simp
  ring

/-- At constant salt concentration, the derivative of the diffuse-layer lowering of the tension with respect to the reduced electrode potential v is the model's surface charge in units of Fa·c₀·λ₀. -/
theorem deriv_tension_lowering_wrt_potential_eq_charge (v L : ℝ) :
    deriv (fun v ↦ 8 * exp (L / 2) * (cosh ((v - L) / 2) - 1)) v = 4 * exp (L / 2) * sinh ((v - L) / 2) := by
  have hder : HasDerivAt (fun v ↦ 8 * exp (L / 2) * (cosh ((v - L) / 2) - 1)) _ v :=
    ((((hasDerivAt_id' _).sub_const L).div_const 2).cosh.sub_const 1).const_mul (8 * exp (L / 2))
  rw [hder.deriv]
  ring

/-- At constant electrode potential, half the derivative of the diffuse-layer lowering of the tension with respect to the logarithm L of the salt concentration is the model's relative cation excess in units of c₀·λ₀. -/
theorem half_deriv_tension_lowering_wrt_log_conc_eq_cation_excess (v L : ℝ) :
    deriv (fun L ↦ 8 * exp (L / 2) * (cosh ((v - L) / 2) - 1)) L / 2 = 2 * exp (L / 2) * (exp ((-(v - L)) / 2) - 1) := by
  have hder : HasDerivAt (fun L ↦ 8 * exp (L / 2) * (cosh ((v - L) / 2) - 1)) _ L :=
    (((hasDerivAt_id' _).div_const 2).exp.const_mul 8).fun_mul ((((hasDerivAt_id' _).const_sub v).div_const 2).cosh.sub_const 1)
  rw [hder.deriv]
  simp only [Real.sinh_eq, Real.cosh_eq, Real.tanh_eq_sinh_div_cosh]
  field_simp
  ring

end ElectrocapillaryRelationsForALiquidIn
